import Mathlib

/-!
# Anharmonic zero-point energy of an asymmetric top from harmonic wavenumbers and fundamentals

In second-order vibrational perturbation theory (J = 0, energies in wavenumbers), the levels are E = G₀ + Σωᵢnᵢ + Σ_{i≤j}xᵢⱼnᵢnⱼ, with nᵢ = vᵢ + ½. Here g0 is G₀; o1, o2, o3 are the harmonic wavenumbers ωᵢ; y11, …, y23 are the anharmonicity constants xᵢⱼ; Eg000, Eg100, … are levels labelled by v₁v₂v₃. A fundamental νᵢ is a one-quantum level minus the ground level.

The variables wa, wb, wc are positive harmonic wavenumbers of modes coupled by cubic force constants φᵢⱼₖ. The denominator Δᵢⱼₖ = (ωᵢ+ωⱼ+ωₖ)(ωᵢ+ωⱼ−ωₖ)(ωᵢ−ωⱼ+ωₖ)(ωᵢ−ωⱼ−ωₖ) is assumed nonzero (no Fermi resonance). The second-order free energy contains −(1/12)Σφᵢⱼₖ²Sᵢⱼₖ(N), where Nᵢ is the harmonic thermal average of nᵢ and Sᵢⱼₖ = [½ωᵢωⱼωₖ + (ωₖ(ωₖ²−ωᵢ²−ωⱼ²)NᵢNⱼ + cyclic)]/Δᵢⱼₖ. The N-independent part C of the second-order free energy contains −(1/24)Σφᵢⱼₖ²ωᵢωⱼωₖ/Δᵢⱼₖ. Both sums are unrestricted. The level formula and perturbative coefficients are taken as given.
-/

open Real

namespace AnharmonicZeroPointEnergyOfAn

/-- With wa = ωᵢ and wb = ωⱼ, the factor ωₖ(ωₖ² − ωᵢ² − ωⱼ²)/(2Δᵢⱼₖ), which multiplies −φᵢⱼₖ² in xᵢⱼ, reduces for k = i to ωᵢ/[2(4ωᵢ² − ωⱼ²)]. -/
theorem repeated_index_cubic_term_of_off_diagonal_constant (wa wb : ℝ) (hwa : 0 < wa) (hwb : 0 < wb)
    (hne : 2 * ((wa + wb + wa) * (wa + wb - wa) * (wa - wb + wa) * (wa - wb - wa)) ≠ 0)
    (hne1 : 2 * (4 * wa ^ 2 - wb ^ 2) ≠ 0) :
    wa * (wa ^ 2 - wa ^ 2 - wb ^ 2) / (2 * ((wa + wb + wa) * (wa + wb - wa) * (wa - wb + wa) * (wa - wb - wa))) = wa / (2 * (4 * wa ^ 2 - wb ^ 2)) := by
  grind

/-- For three modes obeying the level formula, the fundamental of mode 1 is ν₁ = ω₁ + 2x₁₁ + (x₁₂ + x₁₃)/2. -/
theorem fundamental_from_anharmonicity_constants (g0 o1 o2 o3 y11 y22 y33 y12 y13 y23 Eg000 Eg100 : ℝ)
    (eEg000 : Eg000 = g0 + o1 * (1 / 2) + o2 * (1 / 2) + o3 * (1 / 2) + y11 * (1 / 2) ^ 2 + y22 * (1 / 2) ^ 2 + y33 * (1 / 2) ^ 2 + y12 * (1 / 2) * (1 / 2) + y13 * (1 / 2) * (1 / 2) + y23 * (1 / 2) * (1 / 2))
    (eEg100 : Eg100 = g0 + o1 * (3 / 2) + o2 * (1 / 2) + o3 * (1 / 2) + y11 * (3 / 2) ^ 2 + y22 * (1 / 2) ^ 2 + y33 * (1 / 2) ^ 2 + y12 * (3 / 2) * (1 / 2) + y13 * (3 / 2) * (1 / 2) + y23 * (1 / 2) * (1 / 2)) :
    Eg100 - Eg000 = o1 + 2 * y11 + (y12 + y13) / 2 := by
  subst eEg100 eEg000
  ring

/-- For three modes obeying the level formula, the ground level is G₀ + ¼Σ(ωᵢ + νᵢ) − ¼Σxᵢᵢ. -/
theorem zero_point_energy_from_harmonic_wavenumbers_and_fundamentals (g0 o1 o2 o3 y11 y22 y33 y12 y13 y23 Eg000 Eg001 Eg010 Eg100 : ℝ)
    (eEg000 : Eg000 = g0 + o1 * (1 / 2) + o2 * (1 / 2) + o3 * (1 / 2) + y11 * (1 / 2) ^ 2 + y22 * (1 / 2) ^ 2 + y33 * (1 / 2) ^ 2 + y12 * (1 / 2) * (1 / 2) + y13 * (1 / 2) * (1 / 2) + y23 * (1 / 2) * (1 / 2))
    (eEg001 : Eg001 = g0 + o1 * (1 / 2) + o2 * (1 / 2) + o3 * (3 / 2) + y11 * (1 / 2) ^ 2 + y22 * (1 / 2) ^ 2 + y33 * (3 / 2) ^ 2 + y12 * (1 / 2) * (1 / 2) + y13 * (1 / 2) * (3 / 2) + y23 * (1 / 2) * (3 / 2))
    (eEg010 : Eg010 = g0 + o1 * (1 / 2) + o2 * (3 / 2) + o3 * (1 / 2) + y11 * (1 / 2) ^ 2 + y22 * (3 / 2) ^ 2 + y33 * (1 / 2) ^ 2 + y12 * (1 / 2) * (3 / 2) + y13 * (1 / 2) * (1 / 2) + y23 * (3 / 2) * (1 / 2))
    (eEg100 : Eg100 = g0 + o1 * (3 / 2) + o2 * (1 / 2) + o3 * (1 / 2) + y11 * (3 / 2) ^ 2 + y22 * (1 / 2) ^ 2 + y33 * (1 / 2) ^ 2 + y12 * (3 / 2) * (1 / 2) + y13 * (3 / 2) * (1 / 2) + y23 * (1 / 2) * (1 / 2)) :
    Eg000 = g0 + (o1 + o2 + o3 + Eg100 + Eg010 + Eg001 - 3 * Eg000) / 4 - (y11 + y22 + y33) / 4 := by
  subst eEg100 eEg010 eEg001 eEg000
  ring

/-- For a single mode with harmonic wavenumber ω and fundamental ν, the ground level is G₀ + 3ω/8 + ν/8. -/
theorem diatomic_zero_point_energy (g0 o1 y11 : ℝ) :
    g0 + o1 * (1 / 2) + y11 * (1 / 2) ^ 2 = g0 + 3 * o1 / 8 + (g0 + o1 * (3 / 2) + y11 * (3 / 2) ^ 2 - (g0 + o1 * (1 / 2) + y11 * (1 / 2) ^ 2)) / 8 := by
  ring

/-- With wa = ωᵢ, the coefficients of φᵢᵢᵢ² in G₀ and in −¼xᵢᵢ, namely −7/(576ωᵢ) and 5/(192ωᵢ), add up to 1/(72ωᵢ). -/
theorem one_mode_cubic_coefficient_from_level_constants (wa : ℝ) (hwa : 0 < wa) :
    (-7) / (576 * wa) + 5 / (192 * wa) = 1 / (72 * wa) := by
  ring

/-- With wa = ωᵢ and wb = ωₖ for two different modes, the coefficients of φᵢᵢₖ² in G₀ and in −¼xᵢᵢ add up to ωᵢ²/[8ωₖ(4ωᵢ² − ωₖ²)]. -/
theorem two_mode_cubic_coefficient_from_level_constants (wa wb : ℝ) (hwa : 0 < wa) (hwb : 0 < wb) (hne : 64 * (4 * wa ^ 2 - wb ^ 2) ≠ 0)
    (hne1 : 64 * wb * (4 * wa ^ 2 - wb ^ 2) ≠ 0) (hne2 : 8 * wb * (4 * wa ^ 2 - wb ^ 2) ≠ 0) :
    3 * wb / (64 * (4 * wa ^ 2 - wb ^ 2)) + (8 * wa ^ 2 - 3 * wb ^ 2) / (64 * wb * (4 * wa ^ 2 - wb ^ 2)) = wa ^ 2 / (8 * wb * (4 * wa ^ 2 - wb ^ 2)) := by
  field_simp
  ring

/-- With wa = ωᵢ, the coefficient −ωᵢ³/(24Δᵢᵢᵢ) of φᵢᵢᵢ² in C equals 1/(72ωᵢ). -/
theorem one_mode_cubic_coefficient_in_free_energy_constant (wa : ℝ) (hwa : 0 < wa)
    (hne : 24 * ((wa + wa + wa) * (wa + wa - wa) * (wa - wa + wa) * (wa - wa - wa)) ≠ 0) :
    (-wa ^ 3) / (24 * ((wa + wa + wa) * (wa + wa - wa) * (wa - wa + wa) * (wa - wa - wa))) = 1 / (72 * wa) := by
  field_simp
  ring

/-- With wa = ωᵢ and wc = ωₖ for two different modes, the coefficient −(3/24)ωᵢ²ωₖ/Δᵢᵢₖ of φᵢᵢₖ² in C, which counts the three orderings of the indices, equals ωᵢ²/[8ωₖ(4ωᵢ² − ωₖ²)]. -/
theorem two_mode_cubic_coefficient_in_free_energy_constant (wa wc : ℝ) (hwa : 0 < wa) (hwc : 0 < wc)
    (hne : (wa + wa + wc) * (wa + wa - wc) * (wa - wa + wc) * (wa - wa - wc) ≠ 0)
    (hne1 : 8 * wc * (4 * wa ^ 2 - wc ^ 2) ≠ 0) :
    (-3) / 24 * wa ^ 2 * wc / ((wa + wa + wc) * (wa + wa - wc) * (wa - wa + wc) * (wa - wa - wc)) = wa ^ 2 / (8 * wc * (4 * wa ^ 2 - wc ^ 2)) := by
  grind

/-- For three modes obeying the level formula, the first overtone of mode 1 lies 2ν₁ + 2x₁₁ above the ground level. -/
theorem first_overtone_from_fundamental (g0 o1 o2 o3 y11 y22 y33 y12 y13 y23 Eg000 Eg100 Eg200 : ℝ)
    (eEg000 : Eg000 = g0 + o1 * (1 / 2) + o2 * (1 / 2) + o3 * (1 / 2) + y11 * (1 / 2) ^ 2 + y22 * (1 / 2) ^ 2 + y33 * (1 / 2) ^ 2 + y12 * (1 / 2) * (1 / 2) + y13 * (1 / 2) * (1 / 2) + y23 * (1 / 2) * (1 / 2))
    (eEg100 : Eg100 = g0 + o1 * (3 / 2) + o2 * (1 / 2) + o3 * (1 / 2) + y11 * (3 / 2) ^ 2 + y22 * (1 / 2) ^ 2 + y33 * (1 / 2) ^ 2 + y12 * (3 / 2) * (1 / 2) + y13 * (3 / 2) * (1 / 2) + y23 * (1 / 2) * (1 / 2))
    (eEg200 : Eg200 = g0 + o1 * (5 / 2) + o2 * (1 / 2) + o3 * (1 / 2) + y11 * (5 / 2) ^ 2 + y22 * (1 / 2) ^ 2 + y33 * (1 / 2) ^ 2 + y12 * (5 / 2) * (1 / 2) + y13 * (5 / 2) * (1 / 2) + y23 * (1 / 2) * (1 / 2)) :
    Eg200 - Eg000 = 2 * (Eg100 - Eg000) + 2 * y11 := by
  subst eEg200 eEg100 eEg000
  ring

/-- With wa, wb, wc = ωᵢ, ωⱼ, ωₖ and Δᵢⱼₖ ≠ 0, the factor Sᵢⱼₖ at the ground-state values Nᵢ = Nⱼ = Nₖ = ½ equals 1/[4(ωᵢ + ωⱼ + ωₖ)]. -/
theorem ground_state_cubic_factor_has_no_resonance_denominator (wa wb wc : ℝ) (hwa : 0 < wa) (hwb : 0 < wb) (hwc : 0 < wc)
    (hne : (wa + wb + wc) * (wa + wb - wc) * (wa - wb + wc) * (wa - wb - wc) ≠ 0) :
    (wa * wb * wc / 2 + wc * (wc ^ 2 - wa ^ 2 - wb ^ 2) * (1 / 2) * (1 / 2) + wa * (wa ^ 2 - wb ^ 2 - wc ^ 2) * (1 / 2) * (1 / 2) + wb * (wb ^ 2 - wa ^ 2 - wc ^ 2) * (1 / 2) * (1 / 2)) / ((wa + wb + wc) * (wa + wb - wc) * (wa - wb + wc) * (wa - wb - wc)) = 1 / (4 * (wa + wb + wc)) := by
  grind

end AnharmonicZeroPointEnergyOfAn
